import Mathlib

/-!
# Self-inhibition of copper deposition by released ligand in a stirred reactor

Copper deposits by 2 CuXL → Cu + CuX₂ + 2 L in a steady, perfectly stirred ideal-gas reactor. The feed contains only the precursor CuXL and Dd moles of inert carrier per mole of precursor. The total pressure is pt; pP and pL are the partial pressures of precursor and free ligand L. CuX fragments cover the fraction th of surface sites (∗). Per unit area, the ligand exchange CuXL + ∗ ⇌ CuX∗ + L has forward rate a·pP·(1−th) and reverse rate b·pL·th, and copper deposits at rate k·th². The equilibrium constant is Ks = a/b. With copper area A and molar precursor feed rate F, the Damköhler number is Ds = 2kA/F, and the precursor balance makes the conversion (the fraction of precursor consumed) equal to Ds·th². The symbol x is the conversion, except in unconverted_fraction_relation, where it is the unconverted fraction.
-/

open Real

namespace SelfInhibitionOfCopperDepositionBy

/-- Per mole of precursor fed, the outlet flows of precursor (1 − x), free ligand (x), CuX₂ (x/2) and carrier (Dd) add up to 1 + Dd + x/2. -/
theorem total_outlet_flow_per_precursor_feed (x Dd : ℝ) (hx : 0 < x) (hDd : 0 < Dd) :
    1 - x + x + x / 2 + Dd = 1 + Dd + x / 2 := by
  ring

/-- The ratio of the ligand pressure pt·x/(1 + Dd + x/2) to the precursor pressure pt·(1 − x)/(1 + Dd + x/2) is x/(1 − x). -/
theorem ligand_to_precursor_pressure_ratio (x Dd pt : ℝ) (hx : 0 < x) (hDd : 0 < Dd) (hpt : 0 < pt)
    (hne : pt * (1 - x) / (1 + Dd + x / 2) ≠ 0) (hne1 : 1 - x ≠ 0) :
    pt * x / (1 + Dd + x / 2) / (pt * (1 - x) / (1 + Dd + x / 2)) = x / (1 - x) := by
  field_simp

/-- At the coverage Ks·pP/(Ks·pP + pL), with Ks = a/b, the forward and reverse rates of ligand exchange are equal. -/
theorem exchange_rates_balance_at_equilibrium_coverage (pP pL a b : ℝ) (hpP : 0 < pP) (hpL : 0 < pL) (ha : 0 < a) (hb : 0 < b) :
    a * pP * (1 - a / b * pP / (a / b * pP + pL)) = b * pL * (a / b) * pP / (a / b * pP + pL) := by
  field_simp
  ring

/-- The net rate of ligand exchange at coverage th equals a·pP·(1 − th/θₑ), where θₑ = Ks·pP/(Ks·pP + pL) is the equilibrium coverage and Ks = a/b. -/
theorem net_exchange_rate_from_departure_from_equilibrium (th pP pL a b : ℝ) (hth : 0 < th) (hpP : 0 < pP) (hpL : 0 < pL) (ha : 0 < a) (hb : 0 < b) :
    a * pP * (1 - th) - b * pL * th = a * pP * (1 - th / (a / b * pP / (a / b * pP + pL))) := by
  field_simp
  ring

/-- With the reactor's partial pressures at conversion x, the equilibrium coverage equals Ks·(1 − x)/(x + Ks·(1 − x)), which contains neither the dilution nor the total pressure. -/
theorem equilibrium_coverage_in_terms_of_conversion (x Ks Dd pt : ℝ) (hx : 0 < x) (hKs : 0 < Ks) (hDd : 0 < Dd) (hpt : 0 < pt)
    (hne : Ks * (pt * (1 - x) / (1 + Dd + x / 2)) + pt * x / (1 + Dd + x / 2) ≠ 0)
    (hne1 : x + Ks * (1 - x) ≠ 0) :
    Ks * (pt * (1 - x) / (1 + Dd + x / 2)) / (Ks * (pt * (1 - x) / (1 + Dd + x / 2)) + pt * x / (1 + Dd + x / 2)) = Ks * (1 - x) / (x + Ks * (1 - x)) := by
  grind

/-- The Damköhler number at exchange equilibrium, the conversion x divided by the squared equilibrium coverage, equals x·(1 + x/(Ks·(1 − x)))². -/
theorem damkohler_number_in_terms_of_conversion (x Ks : ℝ) (hx : 0 < x) (hKs : 0 < Ks)
    (hne : (Ks * (1 - x) / (x + Ks * (1 - x))) ^ 2 ≠ 0) (hne1 : x + Ks * (1 - x) ≠ 0)
    (hne2 : Ks * (1 - x) ≠ 0) :
    x / (Ks * (1 - x) / (x + Ks * (1 - x))) ^ 2 = x * (1 + x / (Ks * (1 - x))) ^ 2 := by
  grind

/-- Here x is the unconverted fraction, and s = 1/(√(1 − x)·(1 + (1 − x)/(Ks·x))) is the inverse square root of the Damköhler number at exchange equilibrium. They satisfy s·(√(1 − x))³/(1 − s·√(1 − x)) = Ks·x. -/
theorem unconverted_fraction_relation (x Ks : ℝ) (hx : 0 < x) (hKs : 0 < Ks)
    (hne : 1 - 1 / (√(1 - x) * (1 + (1 - x) / (Ks * x))) * √(1 - x) ≠ 0)
    (hne1 : √(1 - x) * (1 + (1 - x) / (Ks * x)) ≠ 0) :
    1 / (√(1 - x) * (1 + (1 - x) / (Ks * x))) * (√(1 - x)) ^ 3 / (1 - 1 / (√(1 - x) * (1 + (1 - x) / (Ks * x))) * √(1 - x)) = Ks * x := by
  grind

/-- The unconverted fraction u = 2/(1 + √(1 + 4·Ds)) satisfies 1 − u = Ds·u², the precursor balance at exchange equilibrium for Ks = 1. -/
theorem root_of_conversion_equation_for_unit_equilibrium_constant (Ds : ℝ) (hDs : 0 < Ds) :
    1 - 2 / (1 + √(1 + 4 * Ds)) = Ds * (2 / (1 + √(1 + 4 * Ds))) ^ 2 := by
  grind

/-- For Ks = 1, the net exchange rate in units of a·pt/(1 + Dd + x/2), namely (1 − x)·(1 − th) − x·th, equals the unconverted fraction 1 − x minus the coverage th. -/
theorem net_exchange_rate_for_unit_equilibrium_constant (x th : ℝ) (hx : 0 < x) (hth : 0 < th) :
    (1 - x) * (1 - th) - x * th = 1 - x - th := by
  ring

end SelfInhibitionOfCopperDepositionBy
